import Mathlib

/-!
# Anharmonic vibration of a chiral molecule: the quartic potential and its level shifts

One vibrational mode of a chiral molecule, without its parity-violating term, has the Hamiltonian ωp²/2 + V, with [q,p] = i and V/ω = q²/2 + λq³/6 + μq⁴/24. Here q is the dimensionless displacement, ω is the harmonic quantum (an energy), and λ and μ are the dimensionless cubic and quartic coefficients. Stationary points of V other than q = 0 solve 1 + λq/2 + μq²/6 = 0. For weak anharmonicity the levels follow from perturbation theory, to first order in μ and second order in λ. The perturbation sums, built from harmonic-oscillator matrix elements of q² and q³, are taken as given, and the theorems are the algebraic steps. In them L stands for λ, and v is the vibrational quantum number, treated as a real variable. Both are assumed positive.
-/

open Real

namespace AnharmonicVibrationOfAChiralMolecule

/-- At μ = 3λ²/8, the discriminant (λ/2)² − 4μ/6 of the quadratic equation for the nonzero stationary points of the potential is zero. -/
theorem stationary_point_discriminant_vanishes_at_threshold (L : ℝ) (hL : 0 < L) :
    (L / 2) ^ 2 - 4 * (3 * L ^ 2 / 8) / 6 = 0 := by
  ring

/-- The coefficient of μ in the level energy divided by ω, namely ⟨q⁴⟩/24 with ⟨q⁴⟩ written as a sum of squared matrix elements of q², equals ((v + 1/2)² + 1/4)/16. -/
theorem quartic_first_order_shift_closed_form (v : ℝ) (hv : 0 < v) :
    ((v + 1) * (v + 2) / 4 + (v + 1 / 2) ^ 2 + v * (v - 1) / 4) / 24 = ((v + 1 / 2) ^ 2 + 1 / 4) / 16 := by
  ring

/-- The coefficient of λ² in the level energy divided by ω, written as the second-order sum for q³/6 over the states v ± 3 and v ± 1, equals −(5(v + 1/2)²/48 + 7/576). -/
theorem cubic_second_order_shift_closed_form (v : ℝ) (hv : 0 < v) :
    (-(((v + 1) * (v + 2) * (v + 3) - v * (v - 1) * (v - 2)) / 24 + 9 * ((v + 1) ^ 3 - v ^ 3) / 8)) / 36 = -(5 * (v + 1 / 2) ^ 2 / 48 + 7 / 576) := by
  ring

/-- For μ = 0, the potential V/ω = q²/2 + λq³/6 takes the value 2/(3λ²) at the barrier position q = −2/λ. -/
theorem cubic_potential_value_at_barrier (L : ℝ) (hL : 0 < L) :
    ((-2) / L) ^ 2 / 2 + L * ((-2) / L) ^ 3 / 6 = 2 / (3 * L ^ 2) := by
  field_simp
  ring

end AnharmonicVibrationOfAChiralMolecule
